import Mathlib

/-!
# Valley repopulation and electron mobility in a thin (100) silicon film

A (100) silicon film under biaxial tension has two valleys with their long axis along the film normal and four with it in the plane. Premises are parabolic bands, infinite walls, one subband per valley group, elastic intravalley acoustic scattering, and Maxwell–Boltzmann populations with a common Fermi level at fixed density and temperature T.

m1 and m2 are the in-plane principal masses of a four-group valley; √(m1·m2) is its density-of-states mass. w is the film thickness, rho the mobility of the two-group divided by that of the four-group at equal thickness, and rr the four-group to two-group ratio of total densities of states. sp is the strain splitting over kT, g/w² the confinement splitting over kT, and Y the four-group to two-group population ratio. (rho + Y)/(1 + Y) is the film's mobility per thickness, relative to that of the four-group alone.
-/

open Real

namespace ValleyRepopulationAndElectronMobilityIn

/-- For the four valleys with their long axis in the plane, the mean inverse transport mass divided by the density-of-states mass equals the sum of the two in-plane masses over twice the cube of the density-of-states mass. -/
theorem in_plane_valley_mobility_mass_factor (m1 m2 : ℝ) (hm1 : 0 < m1) (hm2 : 0 < m2) :
    (1 / m1 + 1 / m2) / 2 / √(m1 * m2) = (m1 + m2) / (2 * (√(m1 * m2)) ^ 3) := by
  field_simp
  rw [Real.sq_sqrt (by positivity)]
  ring

/-- The logarithmic derivative of the mobility per thickness with respect to the logarithm of the thickness w is −2(g/w²)(rho − 1)Y/[(1 + Y)(rho + Y)]. The population ratio Y varies with w through the confinement splitting, while the strain splitting is held fixed. -/
theorem log_slope_of_mobility_per_thickness (w rho rr sp g Y : ℝ) (hw : 0 < w) (hrho : 0 < rho) (hrr : 0 < rr) (hsp : 0 < sp)
    (hg : 0 < g) (eY : Y = rr * exp ((-sp) - g / w ^ 2)) :
    w * deriv (fun w ↦ log ((rho + rr * exp ((-sp) - g / w ^ 2)) / (1 + rr * exp ((-sp) - g / w ^ 2)))) w = (-2) * g / w ^ 2 * (rho - 1) * Y / ((1 + Y) * (rho + Y)) := by
  subst eY
  have hder : HasDerivAt (fun w ↦ log ((rho + rr * exp ((-sp) - g / w ^ 2)) / (1 + rr * exp ((-sp) - g / w ^ 2)))) _ w :=
    ((((((hasDerivAt_const _ g).fun_div ((hasDerivAt_id' _).fun_pow 2) (by positivity)).const_sub (-sp)).exp.const_mul rr).const_add rho).fun_div (((((hasDerivAt_const _ g).fun_div ((hasDerivAt_id' _).fun_pow 2) (by positivity)).const_sub (-sp)).exp.const_mul rr).const_add 1) (by positivity)).log (by positivity)
  rw [hder.deriv]
  field_simp
  ring

end ValleyRepopulationAndElectronMobilityIn
